import Mathlib

/-!
# Bohr energy-loss straggling of an ion on free electrons

A bare, non-relativistic ion of charge Z·e and speed v crosses a foil whose electrons are free and at rest. Its energy-loss variance follows from classical orbits or the first-order golden rule. The theorems are algebra and calculus steps.

Here kap = e²/(4πε₀), ms is the electron mass, mur the ion–electron reduced mass, and hb = ħ. Classically, the impact parameter b₀ = Z·kap/(mur·v²) deflects the relative motion by 90°, and the largest energy transfer is Tₘ = 2·mur²·v²/ms. Quantum mechanically, both particles are plane waves in a box of volume Vol; a collision gives the electron momentum hb·q and energy T = hb²·q²/(2·ms). The collision cross-section is σ.

Omitting transfers below a cutoff T_c, the stopping cross-section ∫T dσ is proportional to ln(Tₘ/T_c)/v². In this expression, write yy = v² and aa = 2·mur²/(ms·T_c), so that aa·yy = Tₘ/T_c.
-/

open Real

namespace BohrEnergyLossStragglingOfAn

/-- The prefactor π·b₀²·Tₘ² of the classical energy-loss variance equals 4π·Z²·kap²·(mur/ms)², which does not contain the ion speed. -/
theorem classical_variance_prefactor_independent_of_speed (Z kap ms mur v : ℝ) (hZ : 0 < Z) (hkap : 0 < kap) (hms : 0 < ms) (hmur : 0 < mur)
    (hv : 0 < v) :
    π * (Z * kap / (mur * v ^ 2)) ^ 2 * (2 * mur ^ 2 * v ^ 2 / ms) ^ 2 = 4 * π * Z ^ 2 * kap ^ 2 * (mur / ms) ^ 2 := by
  field_simp
  ring

/-- The golden-rule expression for dσ/dq is the product of the inverse flux Vol/v, the density of states Vol/(2π)³, the factor 2π/hb, the squared Coulomb matrix element, q² and the angular integral 2π/(hb·v·q). It equals 8π·Z²·kap²/(hb²·v²·q³), which does not contain the box volume. -/
theorem golden_rule_cross_section_independent_of_box_volume (Z kap v hb Vol q : ℝ) (hZ : 0 < Z) (hkap : 0 < kap) (hv : 0 < v) (hhb : 0 < hb)
    (hVol : 0 < Vol) (hq : 0 < q) :
    Vol / v * Vol / (2 * π) ^ 3 * (2 * π / hb) * (4 * π * Z * kap / (q ^ 2 * Vol)) ^ 2 * q ^ 2 * 2 * π / (hb * v * q) = 8 * π * Z ^ 2 * kap ^ 2 / (hb ^ 2 * v ^ 2 * q ^ 3) := by
  field_simp
  ring

/-- Dividing the golden-rule cross-section dσ/dq by dT/dq = hb²·q/ms gives the Rutherford form dσ/dT = 2π·Z²·kap²/(ms·v²·T²). -/
theorem golden_rule_cross_section_has_rutherford_form (Z kap ms v hb q : ℝ) (hZ : 0 < Z) (hkap : 0 < kap) (hms : 0 < ms) (hv : 0 < v)
    (hhb : 0 < hb) (hq : 0 < q) :
    8 * π * Z ^ 2 * kap ^ 2 / (hb ^ 2 * v ^ 2 * q ^ 3) / (hb ^ 2 * q / ms) = 2 * π * Z ^ 2 * kap ^ 2 / (ms * v ^ 2 * (hb ^ 2 * q ^ 2 / (2 * ms)) ^ 2) := by
  field_simp
  ring

/-- The speed-dependent factor ln(aa·yy)/yy of the stopping cross-section has the derivative (1 − ln(aa·yy))/yy² with respect to the squared speed yy. -/
theorem deriv_of_stopping_factor_wrt_speed_squared (aa yy : ℝ) (haa : 0 < aa) (hyy : 0 < yy) :
    deriv (fun yy ↦ log (aa * yy) / yy) yy = (1 - log (aa * yy)) / yy ^ 2 := by
  have hder : HasDerivAt (fun yy ↦ log (aa * yy) / yy) _ yy :=
    (((hasDerivAt_id' _).const_mul aa).log (by positivity)).fun_div (hasDerivAt_id' _) (by positivity)
  rw [hder.deriv]
  field_simp

end BohrEnergyLossStragglingOfAn
